import Mathlib

/-!
# Virtual nitrogen pressure of partly dissociated ammonia

Pure ammonia partly dissociates, NH₃ → ½N₂ + (3/2)H₂, giving an ideal gas of temperature T and total pressure P. At a solid surface this reaction is frozen, while NH₃ ⇌ N(surface) + (3/2)H₂ is at equilibrium. The virtual nitrogen pressure p_eq is the pressure of ideal N₂ that would set the same nitrogen chemical potential: p_eq/p₀ = K²(p_NH₃/p₀)²/(p_H₂/p₀)³. Here p₀ is the standard pressure and K the dissociation equilibrium constant, RT ln K = μ°(NH₃) − ½μ°(N₂) − (3/2)μ°(H₂).

In the theorems, a is the dissociated fraction of the feed, Ks is K, and Ps is P/p₀. The symbol z is the ammonia mole fraction left when the dissociation reaches full equilibrium, where K = (3√3/16)·Ps·(1−z)²/z. The comments write x for the hydrogen mole fraction and φ(a) for the composition factor (1−a)²(1+a)/((27/8)a³).
-/

open Real

namespace VirtualNitrogenPressureOfPartlyDissociated

/-- The mole fractions (1−a)/(1+a) of NH₃, a/(2(1+a)) of N₂ and 3a/(2(1+a)) of H₂ add up to one. -/
theorem mole_fractions_sum_to_one (a : ℝ) (ha : 0 < a) :
    (1 - a) / (1 + a) + a / (2 * (1 + a)) + 3 * a / (2 * (1 + a)) = 1 := by
  field_simp
  ring

/-- Inserting the partial pressures of NH₃ and H₂ at dissociated fraction a into K²(p_NH₃/p₀)²/(p_H₂/p₀)³, the expression for p_eq/p₀, gives Ks²·φ(a)/Ps. -/
theorem virtual_pressure_in_terms_of_dissociated_fraction (a Ks Ps : ℝ) (ha : 0 < a) (hKs : 0 < Ks) (hPs : 0 < Ps) :
    Ks ^ 2 * ((1 - a) / (1 + a) * Ps) ^ 2 / (3 * a / (2 * (1 + a)) * Ps) ^ 3 = Ks ^ 2 * (1 - a) ^ 2 * (1 + a) / (27 / 8 * a ^ 3 * Ps) := by
  field_simp
  ring

/-- The three terms −2a/(1−a), a/(1+a) and −3, which the factors of φ contribute to d ln φ/d ln a, add up to −(3+a)/(1−a²). -/
theorem sum_of_log_slope_terms_of_composition_factor (a : ℝ) (ha : 0 < a) (hne : 1 - a ≠ 0) (hne1 : 1 - a ^ 2 ≠ 0) :
    (-2) * a / (1 - a) + a / (1 + a) - 3 = (-(3 + a)) / (1 - a ^ 2) := by
  field_simp
  ring

/-- The virtual nitrogen pressure divided by the actual partial pressure of N₂ equals the square of 4·Ks·(1−a²)/(3√3·Ps·a²). -/
theorem ratio_of_virtual_to_actual_nitrogen_pressure (a Ks Ps : ℝ) (ha : 0 < a) (hKs : 0 < Ks) (hPs : 0 < Ps) :
    Ks ^ 2 * (1 - a) ^ 2 * (1 + a) / (27 / 8 * a ^ 3 * Ps) / (a * Ps / (2 * (1 + a))) = (4 * Ks * (1 - a ^ 2) / (3 * √3 * Ps * a ^ 2)) ^ 2 := by
  field_simp
  rw [Real.sq_sqrt (by positivity)]
  ring

/-- For the dissociated fraction a = (1−z)/(1+z) that belongs to the ammonia mole fraction z, the ratio a²/(1−a²) equals (1−z)²/(4z). -/
theorem dissociation_ratio_in_terms_of_ammonia_fraction (z : ℝ) (hz : 0 < z) (hne : 1 - ((1 - z) / (1 + z)) ^ 2 ≠ 0) :
    ((1 - z) / (1 + z)) ^ 2 / (1 - ((1 - z) / (1 + z)) ^ 2) = (1 - z) ^ 2 / (4 * z) := by
  grind

/-- The dissociated fraction is recovered from the hydrogen mole fraction x = 3a/(2(1+a)) as a = 2x/(3−2x). -/
theorem dissociated_fraction_from_hydrogen_fraction (a : ℝ) (ha : 0 < a) (hne : 3 - 2 * (3 * a / (2 * (1 + a))) ≠ 0) :
    2 * (3 * a / (2 * (1 + a))) / (3 - 2 * (3 * a / (2 * (1 + a)))) = a := by
  field_simp
  ring

/-- In terms of the hydrogen mole fraction x = 3a/(2(1+a)), the composition factor φ(a) equals (1−4x/3)²/x³. -/
theorem composition_factor_in_terms_of_hydrogen_fraction (a : ℝ) (ha : 0 < a) :
    (1 - 4 * (3 * a / (2 * (1 + a))) / 3) ^ 2 / (3 * a / (2 * (1 + a))) ^ 3 = (1 - a) ^ 2 * (1 + a) / (27 / 8 * a ^ 3) := by
  field_simp
  ring

/-- The factor (1−z)²/z, through which the inferred equilibrium constant depends on the ammonia mole fraction, has the logarithmic slope z·d ln((1−z)²/z)/dz = −(1+z)/(1−z). -/
theorem log_sensitivity_of_equilibrium_constant_to_ammonia_fraction (z : ℝ) (hz : 0 < z) (hne : 1 - z ≠ 0) :
    z * deriv (fun z ↦ log ((1 - z) ^ 2 / z)) z = (-(1 + z)) / (1 - z) := by
  have hder : HasDerivAt (fun z ↦ log ((1 - z) ^ 2 / z)) _ z :=
    ((((hasDerivAt_id' _).const_sub 1).fun_pow 2).fun_div (hasDerivAt_id' _) (by positivity)).log (by positivity)
  rw [hder.deriv]
  field_simp
  ring

/-- The expression (3+a)/(1−a), which is the first-order factor −d ln φ/d ln x by which a relative error in the hydrogen fraction is amplified in the virtual pressure, can be written as 3 + 4a/(1−a). -/
theorem hydrogen_error_amplification_eq_three_plus_excess (a : ℝ) (ha : 0 < a) (hne : 1 - a ≠ 0) :
    (3 + a) / (1 - a) = 3 + 4 * a / (1 - a) := by
  field_simp
  ring

end VirtualNitrogenPressureOfPartlyDissociated
